import Mathlib

/-!
# Strain energy of coherent layers with unequal elastic constants

Thick layers of two cubic crystals A and B form a coherent stack with normal [001] or [111]. Strains are small and elasticity is linear. A layer with isotropic in-plane strain e and a stress-free normal direction has the energy density M e², with M = M_A or M_B. The linear misfit of B relative to A is η, and M̄ = (M_A + M_B)/2.

In the theorems, x is the volume fraction of B, and dl = (M_B − M_A)/(M_A + M_B). The symbol ratio is the strain energy per volume of the stack, minimised over the common in-plane strain, divided by x(1 − x)M̄η². Its closed form in x and dl is a premise.
-/

open Real

namespace StrainEnergyOfCoherentLayersWith

/-- The composition factor of the first-order correction to the strain energy, (s³ − s)/4 with s = 2x − 1, equals x(1 − x)(1 − 2x). -/
theorem first_order_composition_factor (x : ℝ) (hx : 0 < x) :
    ((2 * x - 1) ^ 3 - (2 * x - 1)) / 4 = x * (1 - x) * (1 - 2 * x) := by
  ring

/-- For B stiffer than A (dl > 0), the energy ratio equals the first-order expression 1 + dl(1 − 2x) minus the exact remainder 4dl²x(1 − x)/(1 − dl(1 − 2x)). -/
theorem energy_ratio_eq_first_order_sub_remainder (x dl ratio : ℝ) (hx : 0 < x) (hdl : 0 < dl)
    (hne : (1 - x) * (1 - dl) + x * (1 + dl) ≠ 0) (hne1 : 1 - dl * (1 - 2 * x) ≠ 0)
    (eratio : ratio = (1 - dl) * (1 + dl) / ((1 - x) * (1 - dl) + x * (1 + dl))) :
    ratio = 1 + dl * (1 - 2 * x) - 4 * dl ^ 2 * x * (1 - x) / (1 - dl * (1 - 2 * x)) := by
  subst eratio
  grind

end StrainEnergyOfCoherentLayersWith
